import Mathlib

/-!
# Energy release rate of a crack wedged open between two bonded wafers

A strip cut from two identical bonded wafers is split from one end by a blade, which holds the two arms apart. The arms are taken as linear elastic, slender and clamped at the crack tip, with small deflections and no shear deformation.

B is the width of the strip, t the thickness of each wafer and Y Young's modulus along the strip. The crack length a is the distance from the crack tip to the load line. P is the size of each of the two opposite forces on the arms, and d is the total opening between the load points. Cs is the compliance d/P of the two arms together. Gopen is the energy release rate per unit area of crack plane, expressed through the opening d.
-/

open Real

namespace EnergyReleaseRateOfACrack

/-- The deflection of one arm at distance x from the crack tip, P/(Y·I)·(a·x²/2 − x³/6) with I = B·t³/12, equals 4·P·a³/(Y·B·t³) at the load point x = a. -/
theorem arm_deflection_at_load_point (P a B t Y : ℝ) (hP : 0 < P) (ha : 0 < a) (hB : 0 < B) (ht : 0 < t) (hY : 0 < Y) :
    P / (Y * (B * t ^ 3 / 12)) * (a * a ^ 2 / 2 - a ^ 3 / 6) = 4 * P * a ^ 3 / (Y * B * t ^ 3) := by
  ring

/-- Putting the force P = d/Cs into the energy release rate 12·P²·a²/(Y·B²·t³) gives its form in terms of the opening, 3·Y·t³·d²/(16·a⁴). -/
theorem energy_release_rate_from_force_to_opening (a B t Y d Cs Gopen : ℝ) (ha : 0 < a) (hB : 0 < B) (ht : 0 < t) (hY : 0 < Y) (hd : 0 < d)
    (eCs : Cs = 8 * a ^ 3 / (Y * B * t ^ 3))
    (eGopen : Gopen = 3 * Y * t ^ 3 * d ^ 2 / (16 * a ^ 4)) :
    12 * (d / Cs) ^ 2 * a ^ 2 / (Y * B ^ 2 * t ^ 3) = Gopen := by
  subst eGopen eCs
  field_simp
  ring

/-- At fixed opening d, the derivative of the energy release rate with respect to the crack length a is −4·Gopen/a. -/
theorem deriv_energy_release_rate_at_fixed_opening (a t Y d Gopen : ℝ) (ha : 0 < a) (ht : 0 < t) (hY : 0 < Y) (hd : 0 < d)
    (eGopen : Gopen = 3 * Y * t ^ 3 * d ^ 2 / (16 * a ^ 4)) :
    deriv (fun a ↦ 3 * Y * t ^ 3 * d ^ 2 / (16 * a ^ 4)) a = (-4) * Gopen / a := by
  subst eGopen
  have hder : HasDerivAt (fun a ↦ 3 * Y * t ^ 3 * d ^ 2 / (16 * a ^ 4)) _ a :=
    (hasDerivAt_const _ (3 * Y * t ^ 3 * d ^ 2)).fun_div (((hasDerivAt_id' _).fun_pow 4).const_mul 16) (by positivity)
  rw [hder.deriv]
  field_simp
  ring

end EnergyReleaseRateOfACrack
